import Mathlib

/-!
# Phonon Shifts in a (001) Film under Equibiaxial Strain

A uniform, linearly elastic crystal film with the diamond structure lies coherently on a thick cubic (001) substrate. Its top surface is free of stress, and z is the film normal. The strain is s along both x and y (positive for extension) and ezz along z; k11 and k12 are the elastic constants C₁₁ and C₁₂ of the film. The zero-wave-vector optical phonon has three modes, polarised along x, y and z. To first order in strain, the squared angular frequency of each mode changes by p times the strain along its vibration direction plus q times the sum of the two strains across it. Zero normal stress gives ezz = −2(k12/k11)s, which is already inserted where k11 and k12 appear.
-/

open Real

namespace PhononShiftsInAFilmUnder

/-- The strain-induced change of the squared frequency of the z mode minus that of the x mode equals s(q − p)(1 + 2 k12/k11). -/
theorem z_mode_sub_x_mode_squared_frequency_shift (p q s k11 k12 : ℝ) (hk11 : 0 < k11) (hk12 : 0 < k12) :
    2 * s * (q - p * k12 / k11) - s * (p + q - 2 * q * k12 / k11) = s * (q - p) * (1 + 2 * k12 / k11) := by
  ring

/-- The change of the squared frequency of the z mode is the sum of a volume part and a shape part. The volume part is p + 2q times the mean strain, and the shape part is two thirds of p − q times the difference between normal and in-plane strain. -/
theorem z_mode_squared_frequency_shift_eq_volume_add_shape (p q s ezz : ℝ) :
    p * ezz + 2 * q * s = (p + 2 * q) * (2 * s + ezz) / 3 + 2 * (p - q) * (ezz - s) / 3 := by
  ring

end PhononShiftsInAFilmUnder
